import Mathlib

/-!
# Classical theory of a Lifshitz point: three algebraic identities

At a Lifshitz point, disordered, uniformly ordered and modulated phases meet. Modulation is confined to m of d directions; n = d−m counts the others. The following mean-field results are taken as given.

The disordered phase has inverse structure factor r − rho·q² + sg·q⁴ + c·k², with wave numbers q along and k across the modulation directions. Here r is the inverse of the susceptibility χ, sg and c are positive, and rho, minus the q² coefficient, is positive on the modulated side. At rho=0 the correlation lengths scale as χ^(1/4) along and χ^(1/2) across those directions.

In the simple cubic axial next-nearest-neighbour Ising (ANNNI) model, kap = −J₂/J₁, with nearest-neighbour coupling J₁>0 and axial second-neighbour coupling J₂. In units of J₁/k_B, r vanishes at temperature 6−2·kap, and for kap>1/4 the instability towards modulation occurs at temperature 4+2·kap+1/(4·kap).
-/

open Real

namespace ClassicalTheoryOfALifshitzPoint

/-- The exponent m/4 + n/2 of the susceptibility in the classical correlation volume equals 2 + (d − 4 − m/2)/2, where d = m + n. -/
theorem correlation_volume_exponent_eq (m n : ℝ) (hm : 0 < m) (hn : 0 < n) :
    m / 4 + n / 2 = 2 + (m + n - 4 - m / 2) / 2 := by
  ring

/-- On the modulated side, the inverse structure factor of the disordered phase at k = 0 equals r − rho²/(4·sg) plus sg times the square of q² − rho/(2·sg). -/
theorem inverse_structure_factor_complete_square (q r sg rho : ℝ) (hq : 0 < q) (hr : 0 < r) (hsg : 0 < sg) (hrho : 0 < rho) :
    r - rho * q ^ 2 + sg * q ^ 4 = r - rho ^ 2 / (4 * sg) + sg * (q ^ 2 - rho / (2 * sg)) ^ 2 := by
  field_simp
  ring

/-- The expression 4 + 2·kap + 1/(4·kap), which for kap > 1/4 is the mean-field instability temperature of the ANNNI model, minus the temperature 6 − 2·kap at which r vanishes, equals (4·kap − 1)²/(4·kap). Temperatures are in units of J₁/k_B. -/
theorem annni_instability_temperature_shift (kap : ℝ) (hkap : 0 < kap) :
    4 + 2 * kap + 1 / (4 * kap) - (6 - 2 * kap) = (4 * kap - 1) ^ 2 / (4 * kap) := by
  field_simp
  ring

end ClassicalTheoryOfALifshitzPoint
